import Mathlib

/-!
# Evaporation into vacuum and the Schrage factor

A plane condensed surface at temperature T faces its own ideal monatomic vapour at pressure p. A fraction a of the arriving atoms condenses, and the surface emits at a rate set by T alone. All fluxes are in units of p_eq/√(2πmkT), where p_eq is the saturation pressure at T, m the atomic mass and k Boltzmann's constant. In these units the emission rate, which is also the net flux into vacuum, is a. The linear law for weak evaporation gives the net flux 2a/(2 − a) · (1 − p/p_eq), and so 2a/(2 − a) if it is extended to p = 0. In the last theorem the vapour has the temperature T(1 + x), r is p/p_eq, and r/√(1 + x) is the arrival rate without drift.
-/

open Real

namespace EvaporationIntoVacuumAndTheSchrage

/-- The flux that the linear law gives at zero pressure exceeds the emission rate by a/2 times that flux. -/
theorem linear_law_excess_over_emission_at_zero_pressure (a : ℝ) (ha : 0 < a) (hne : 2 - a ≠ 0) :
    a / 2 * (2 * a / (2 - a)) = 2 * a / (2 - a) - a := by
  field_simp
  ring

/-- At zero pressure, the excess of the linear-law flux over the free-evaporation flux a, divided by a, is a/(2 − a). -/
theorem relative_error_of_linear_law_in_vacuum (a : ℝ) (ha : 0 < a) (hne : 2 - a ≠ 0) :
    (2 * a / (2 - a) - a) / a = a / (2 - a) := by
  field_simp
  ring

/-- The negative of the arrival rate without drift has the derivative r/2 with respect to x at x = 0, where vapour and surface are equally hot. The pressure ratio r is held fixed. -/
theorem deriv_neg_arrival_rate_at_equal_temperatures (r : ℝ) (hr : 0 < r) (hne : √(1 + 0) ≠ 0) :
    deriv (fun x ↦ (-r) / √(1 + x)) 0 = r / 2 := by
  have hder : HasDerivAt (fun x ↦ (-r) / √(1 + x)) _ 0 :=
    (hasDerivAt_const _ (-r)).fun_div (((hasDerivAt_id' _).const_add 1).sqrt (by positivity)) (by positivity)
  rw [hder.deriv]
  ring

end EvaporationIntoVacuumAndTheSchrage
